import Mathlib

/-!
# Strain relaxation by misfit dislocations in an epitaxial film

A film on a thick substrate is strained in its plane and partly relaxed by interfacial edge dislocations. Both solids are isotropic and linear elastic, the lattices are square nets, and the film surface is free.

Lattice spacing: A is the substrate parameter and X the number of substrate cells between neighbouring dislocations, facing X − 1 film cells.

Stress: G is the shear modulus, nus Poisson's ratio and ee the equal strain along both in-plane directions.

Stress function: y is the depth below the surface, H the depth of the dislocation line and x the in-plane distance from it.

Residual strain: x is the film thickness divided by the Burgers vector length.

Temperature change at fixed dislocation density: ee is the signed residual film strain at growth, A and B are the thermal strains of substrate and stress-free film since growth, all three taken positive, and q scales them jointly.
-/

open Real

namespace StrainRelaxationByMisfitDislocationsIn

/-- The mean in-plane parameter of a compressed film, X·A/(X − 1), exceeds the substrate parameter by the product of the two parameters divided by the dislocation spacing X·A. -/
theorem compressed_film_mean_parameter_sub_substrate_parameter (A X : ℝ) (hA : 0 < A) (hX : 0 < X) (hne : X - 1 ≠ 0) :
    X * A / (X - 1) - A = A * (X * A / (X - 1)) / (X * A) := by
  field_simp
  ring

/-- With the out-of-plane strain −2 nus ee/(1 − nus), Hooke's law gives the in-plane stress 2G(1 + nus)/(1 − nus) · ee. -/
theorem equibiaxial_stress_of_film_with_free_surface (G ee nus : ℝ) (hG : 0 < G) (hee : 0 < ee) (hnus : 0 < nus) (hne : 1 - 2 * nus ≠ 0)
    (hne1 : 1 - nus ≠ 0) :
    2 * G * (ee + nus / (1 - 2 * nus) * (2 * ee - 2 * nus / (1 - nus) * ee)) = 2 * G * (1 + nus) / (1 - nus) * ee := by
  field_simp
  ring

/-- The term 2Hy(y + H)/(x² + (y + H)²) of the dislocation's Airy stress function, written without its elastic prefactor, has the depth derivative 2H²/(x² + H²) at the film surface y = 0. -/
theorem surface_derivative_of_stress_function_correction (x H : ℝ) (hx : 0 < x) (hH : 0 < H) (hne : x ^ 2 + (0 + H) ^ 2 ≠ 0) :
    deriv (fun y ↦ 2 * H * y * (y + H) / (x ^ 2 + (y + H) ^ 2)) 0 = 2 * H ^ 2 / (x ^ 2 + H ^ 2) := by
  have hder : HasDerivAt (fun y ↦ 2 * H * y * (y + H) / (x ^ 2 + (y + H) ^ 2)) _ 0 :=
    (((hasDerivAt_id' _).const_mul (2 * H)).fun_mul ((hasDerivAt_id' _).add_const H)).fun_div ((((hasDerivAt_id' _).add_const H).fun_pow 2).const_add (x ^ 2)) (by positivity)
  rw [hder.deriv]
  field_simp
  ring

/-- The thickness factor (ln x + 1)/x of the equilibrium residual strain has the derivative −ln x/x² with respect to the reduced thickness x. -/
theorem deriv_thickness_factor_of_residual_strain (x : ℝ) (hx : 0 < x) :
    deriv (fun x ↦ (log x + 1) / x) x = (-log x) / x ^ 2 := by
  have hder : HasDerivAt (fun x ↦ (log x + 1) / x) _ x :=
    (((hasDerivAt_id' _).log (by positivity)).add_const 1).fun_div (hasDerivAt_id' _) (by positivity)
  rw [hder.deriv]
  field_simp
  ring

/-- The ratio of the effective substrate parameter to the stress-free film parameter, with all strains scaled by q, has the derivative ee + A − B with respect to q at q = 0. This is the residual strain at growth plus the thermal strain of the substrate minus that of the film. -/
theorem effective_misfit_first_order_in_strains (ee A B : ℝ) (hee : 0 < ee) (hA : 0 < A) (hB : 0 < B) (hne : 1 + 0 * B ≠ 0) :
    deriv (fun q ↦ (1 + q * ee) * (1 + q * A) / (1 + q * B)) 0 = ee + A - B := by
  have hder : HasDerivAt (fun q ↦ (1 + q * ee) * (1 + q * A) / (1 + q * B)) _ 0 :=
    ((((hasDerivAt_id' _).mul_const ee).const_add 1).fun_mul (((hasDerivAt_id' _).mul_const A).const_add 1)).fun_div (((hasDerivAt_id' _).mul_const B).const_add 1) (by positivity)
  rw [hder.deriv]
  ring

end StrainRelaxationByMisfitDislocationsIn
